import Mathlib

/-!
# Electron diffusion to a depletion edge with finite transfer velocity in a single-photon avalanche diode

A light pulse generates electrons with the normalised profile k·exp(−kx) in a neutral substrate x > 0, where x is the depth below the depletion edge and k the absorption coefficient. They diffuse with a constant coefficient D, without field or recombination. The edge takes them up at a transfer velocity v, so their density n obeys n = L·∂n/∂x at x = 0, with the length L = D/v. A perfect sink has L = 0.

After a Laplace transform in time, with variable s and q = √(s/D), the bounded solution of the diffusion equation is proportional to exp(−kx) − C·exp(−qx) for q ≠ k, and the edge condition fixes C. The transformed density of arrival times is then k/((k + q)(1 + Lq)). The theorems check algebra and calculus steps for these expressions, with k and q positive.
-/

open Real

namespace ElectronDiffusionToADepletionEdge

/-- For L > 0 and C = (1 + Lk)/(1 + Lq), the value of the profile exp(−kx) − C·exp(−qx) at the edge x = 0 equals L times its derivative in x there. -/
theorem transformed_profile_satisfies_edge_condition (q k L : ℝ) (hq : 0 < q) (hk : 0 < k) (hL : 0 < L) :
    exp ((-k) * 0) - (1 + L * k) / (1 + L * q) * exp ((-q) * 0) = L * deriv (fun x ↦ exp ((-k) * x) - (1 + L * k) / (1 + L * q) * exp ((-q) * x)) 0 := by
  have hder : HasDerivAt (fun x ↦ exp ((-k) * x) - (1 + L * k) / (1 + L * q) * exp ((-q) * x)) _ 0 :=
    ((hasDerivAt_id' _).const_mul (-k)).exp.fun_sub (((hasDerivAt_id' _).const_mul (-q)).exp.const_mul ((1 + L * k) / (1 + L * q)))
  rw [hder.deriv]
  field_simp
  ring

/-- For L > 0 and kL ≠ 1, the transformed arrival density equals [k/(k + q) − kL·(1/L)/(1/L + q)]/(1 − kL). Both fractions in the bracket have the perfect-sink form, one with k and one with 1/L in place of k. -/
theorem transformed_arrival_density_partial_fractions (q k L : ℝ) (hq : 0 < q) (hk : 0 < k) (hL : 0 < L) (hne : 1 - k * L ≠ 0) :
    k / ((k + q) * (1 + L * q)) = (k / (k + q) - k * L * (1 / L) / (1 / L + q)) / (1 - k * L) := by
  field_simp
  ring

/-- The derivative of the transformed arrival density with respect to the length L, taken at L = 0, is k·(k/(k + q) − 1), where k/(k + q) is the transformed arrival density for the perfect sink. -/
theorem transformed_arrival_density_derivative_at_perfect_sink (q k : ℝ) (hq : 0 < q) (hk : 0 < k) (hne : (k + q) * (1 + 0 * q) ≠ 0) :
    deriv (fun L ↦ k / ((k + q) * (1 + L * q))) 0 = k * (k / (k + q) - 1) := by
  have hder : HasDerivAt (fun L ↦ k / ((k + q) * (1 + L * q))) _ 0 :=
    (hasDerivAt_const _ k).fun_div ((((hasDerivAt_id' _).mul_const q).const_add 1).const_mul (k + q)) (by positivity)
  rw [hder.deriv]
  field_simp
  ring

end ElectronDiffusionToADepletionEdge
